import Mathlib

/-!
# Neutralisation of an ion scattered from a surface: ion probability along the two legs

A singly charged ion scatters once from a flat surface, moving on two straight legs at constant velocity. The height z is measured along the outward normal from the turning point; vi and vo are the magnitudes of the normal velocity components on the incoming and outgoing legs, so dz/dt is −vi and vo respectively. The ion is neutralised at the rate Γ(z) = AA·exp(−aa·z), where AA is the rate at the turning point and aa the inverse decay length. Neutralisation is irreversible and the collision leaves the charge unchanged, so the probability p of being an ion obeys dp/dt = −Γ·p. The profiles on the two legs are
p_in(z) = exp(−AA/(aa·vi)·exp(−aa·z)),
p_out(z) = exp(−AA/(aa·vi))·exp(−AA/(aa·vo)·(1 − exp(−aa·z))).
The probability per unit height of neutralisation on the way in is w(z) = Γ(z)·p_in(z)/vi. All variables are positive, and derivatives are taken with respect to z.
-/

open Real

namespace NeutralisationOfAnIonScatteredFrom

/-- On the incoming leg, at any height z > 0, the ion probability p_in satisfies the rate equation −vi·dp_in/dz = −Γ(z)·p_in. -/
theorem incoming_ion_probability_satisfies_rate_equation (AA aa vi z : ℝ) (hAA : 0 < AA) (haa : 0 < aa) (hvi : 0 < vi) (hz : 0 < z) :
    (-vi) * deriv (fun z ↦ exp ((-AA) / (aa * vi) * exp ((-aa) * z))) z = (-AA) * exp ((-aa) * z) * exp ((-AA) / (aa * vi) * exp ((-aa) * z)) := by
  have hder : HasDerivAt (fun z ↦ exp ((-AA) / (aa * vi) * exp ((-aa) * z))) _ z :=
    (((hasDerivAt_id' _).const_mul (-aa)).exp.const_mul ((-AA) / (aa * vi))).exp
  rw [hder.deriv]
  field_simp

/-- On the outgoing leg, at any height z > 0, the ion probability p_out satisfies the rate equation vo·dp_out/dz = −Γ(z)·p_out. -/
theorem outgoing_ion_probability_satisfies_rate_equation (AA aa vi vo z : ℝ) (hAA : 0 < AA) (haa : 0 < aa) (hvi : 0 < vi) (hvo : 0 < vo)
    (hz : 0 < z) :
    vo * deriv (fun z ↦ exp ((-AA) / (aa * vi)) * exp ((-AA) / (aa * vo) * (1 - exp ((-aa) * z)))) z = (-AA) * exp ((-aa) * z) * exp ((-AA) / (aa * vi)) * exp ((-AA) / (aa * vo) * (1 - exp ((-aa) * z))) := by
  have hder : HasDerivAt (fun z ↦ exp ((-AA) / (aa * vi)) * exp ((-AA) / (aa * vo) * (1 - exp ((-aa) * z)))) _ z :=
    ((((hasDerivAt_id' _).const_mul (-aa)).exp.const_sub 1).const_mul ((-AA) / (aa * vo))).exp.const_mul (exp ((-AA) / (aa * vi)))
  rw [hder.deriv]
  field_simp

/-- At any height z > 0, the probability per unit height w of neutralisation on the incoming leg has the logarithmic derivative d(ln w)/dz = aa·(AA/(aa·vi)·exp(−aa·z) − 1). -/
theorem log_derivative_of_incoming_neutralisation_density (AA aa vi z : ℝ) (hAA : 0 < AA) (haa : 0 < aa) (hvi : 0 < vi) (hz : 0 < z) :
    deriv (fun z ↦ log (AA * exp ((-aa) * z) * exp ((-AA) / (aa * vi) * exp ((-aa) * z)) / vi)) z = aa * (AA / (aa * vi) * exp ((-aa) * z) - 1) := by
  have hder : HasDerivAt (fun z ↦ log (AA * exp ((-aa) * z) * exp ((-AA) / (aa * vi) * exp ((-aa) * z)) / vi)) _ z :=
    (((((hasDerivAt_id' _).const_mul (-aa)).exp.const_mul AA).fun_mul (((hasDerivAt_id' _).const_mul (-aa)).exp.const_mul ((-AA) / (aa * vi))).exp).div_const vi).log (by positivity)
  rw [hder.deriv]
  field_simp
  ring

end NeutralisationOfAnIonScatteredFrom
